import Mathlib

/-!
# Sensitivity of the free-hydrogen plateau in a closed p-GaN layer

A uniform p-GaN layer initially holds Mg–H complexes at density N0, with no free hydrogen or unpassivated Mg. Injected carriers dissociate each complex at rate k. Hydrogen stays in the layer and is recaptured only by Mg, with coefficient r. The free-hydrogen density N then obeys dN/dt = k(N0 − N) − rN². Its plateau, taken as given in the theorems, is N∞ = 2·N0/(1 + sg), where sg = √(1 + 4·r·N0/k).

For the dependence on temperature T, assume k = k₀·exp(−Ek/(kb·T)) and r = r₀·exp(−Er/(kb·T)). Here kb is Boltzmann's constant, Ek and Er are the activation energies of dissociation and recapture, and k₀, r₀ and N0 are independent of T. With the constant a = 4·r₀·N0/k₀, sg becomes sT = √(1 + a·exp((Ek − Er)/(kb·T))). All parameters are positive, and log is the natural logarithm.
-/

open Real

namespace SensitivityOfTheFreeHydrogenPlateau

/-- At fixed r and N0, the logarithmic sensitivity of the plateau density to the dissociation rate, k·∂(ln N∞)/∂k, equals (sg − 1)/(2·sg). -/
theorem plateau_log_sensitivity_to_dissociation_rate (k r N0 sg : ℝ) (hk : 0 < k) (hr : 0 < r) (hN0 : 0 < N0)
    (esg : sg = √(1 + 4 * r * N0 / k)) :
    k * deriv (fun k ↦ log (2 * N0 / (1 + √(1 + 4 * r * N0 / k)))) k = (sg - 1) / (2 * sg) := by
  subst esg
  have hder : HasDerivAt (fun k ↦ log (2 * N0 / (1 + √(1 + 4 * r * N0 / k)))) _ k :=
    ((hasDerivAt_const _ (2 * N0)).fun_div (((((hasDerivAt_const _ (4 * r * N0)).fun_div (hasDerivAt_id' _) (by positivity)).const_add 1).sqrt (by positivity)).const_add 1) (by positivity)).log (by positivity)
  rw [hder.deriv]
  grind

/-- At fixed k and N0, the logarithmic sensitivity of the plateau density to the recapture coefficient, r·∂(ln N∞)/∂r, equals −(sg − 1)/(2·sg). -/
theorem plateau_log_sensitivity_to_recapture_coefficient (k r N0 sg : ℝ) (hk : 0 < k) (hr : 0 < r) (hN0 : 0 < N0)
    (esg : sg = √(1 + 4 * r * N0 / k)) :
    r * deriv (fun r ↦ log (2 * N0 / (1 + √(1 + 4 * r * N0 / k)))) r = (-(sg - 1)) / (2 * sg) := by
  subst esg
  have hder : HasDerivAt (fun r ↦ log (2 * N0 / (1 + √(1 + 4 * r * N0 / k)))) _ r :=
    ((hasDerivAt_const _ (2 * N0)).fun_div (((((((hasDerivAt_id' _).const_mul 4).mul_const N0).div_const k).const_add 1).sqrt (by positivity)).const_add 1) (by positivity)).log (by positivity)
  rw [hder.deriv]
  grind

/-- When dissociation and recapture both follow Arrhenius laws, the logarithm of the dissociated fraction at the plateau, N∞/N0 = 2/(1 + sT), has the temperature derivative (sT − 1)/(2·sT) · (Ek − Er)/(kb·T²). -/
theorem temperature_derivative_of_log_plateau_fraction (T Ek Er kb a sT : ℝ) (hT : 0 < T) (hEk : 0 < Ek) (hEr : 0 < Er) (hkb : 0 < kb)
    (ha : 0 < a) (esT : sT = √(1 + a * exp ((Ek - Er) / (kb * T)))) :
    deriv (fun T ↦ log (2 / (1 + √(1 + a * exp ((Ek - Er) / (kb * T)))))) T = (sT - 1) / (2 * sT) * (Ek - Er) / (kb * T ^ 2) := by
  subst esT
  have hder : HasDerivAt (fun T ↦ log (2 / (1 + √(1 + a * exp ((Ek - Er) / (kb * T)))))) _ T :=
    ((hasDerivAt_const _ 2).fun_div ((((((hasDerivAt_const _ (Ek - Er)).fun_div ((hasDerivAt_id' _).const_mul kb) (by positivity)).exp.const_mul a).const_add 1).sqrt (by positivity)).const_add 1) (by positivity)).log (by positivity)
  rw [hder.deriv]
  grind

end SensitivityOfTheFreeHydrogenPlateau
